# The mean slope of a DFT+U ground-state energy between two values of U lies between the occupation penalties of the two ground states

## Does relaxation spoil the slope of the energy in U?

I am running DFT+U on a series of transition-metal oxides. When I raise $U$ the total energies go up, by quite different amounts in different compounds. At a frozen density I would understand this: the Hubbard term is $U$ times a number computed from the occupation matrix, so that number is the slope. But the density relaxes at every $U$, and the number changes with it. Does it still tell me how fast the energy rises? And could the relaxation ever be strong enough to make the total energy go down?

## The penalties at the two ends bound the rise

Yes to the first question, within bounds, and no to the second. Write the corrected energy of a state $x$ as $E_0(x)+U\,p(x)$, where $E_0$ is the bare energy and $p$ the occupation penalty, neither of which depends on $U$. Let $x_1$ and $x_2$ be global minimizers at $U_1$ and $U_2$, with energies $E_1$ and $E_2$. Then

$$(U_2-U_1)\,p(x_2)\;\le\;E_2-E_1\;\le\;(U_2-U_1)\,p(x_1).$$

If $U_2>U_1$ and $p\ge 0$, the left side is nonnegative, so the energy cannot fall. Relaxation can slow the rise but cannot reverse it.

For DFT+U energetics this means that the occupation matrices at two values of $U$ bound how far a compound's total energy moves between them, provided that the functional and the projectors stay fixed and both runs have reached the global minimum.

### Each ground state is a trial state for the other U

At $U_1$ the state $x_2$ is a legitimate trial state, and it cannot beat $x_1$:

$$E_1\le E_0(x_2)+U_1p(x_2)=E_2-(U_2-U_1)p(x_2).$$

This is the lower bound. At $U_2$ the state $x_1$ is a trial state:

$$E_2\le E_0(x_1)+U_2p(x_1)=E_1+(U_2-U_1)p(x_1).$$

This is the upper bound. Neither line uses the order of $U_1$ and $U_2$ or the sign of $p$.

For $U_1<U_2$, comparing the two ends of the bracket and dividing by $U_2-U_1$ gives $p(x_2)\le p(x_1)$: the penalty of the ground state never grows with $U$. If also $U_1\ge 0$, the minimality of $x_1$ gives

$$E_0(x_1)\le E_0(x_2)+U_1\,[p(x_2)-p(x_1)]\le E_0(x_2),$$

so the reduction of the penalty is paid for in bare energy, or at best is free.

For the slope at a single $U$, choose a ground state $x(V)$ for every $V$ near $U$ and call its energy $E(V)$. Subtract $(V-U)\,p(x(U))$ from the bracket between $U$ and $V$:

$$(V-U)\,[p(x(V))-p(x(U))]\le E(V)-E(U)-(V-U)\,p(x(U))\le 0.$$

If the penalty $p(x(V))$ is continuous at $V=U$, the left side is small compared with $|V-U|$, and therefore $dE/dU=p(x(U))$. Your frozen-density slope is then the exact one at that point. The states themselves need not vary smoothly.

### When one compound rises faster than another

Take compounds $A$ and $B$ with ground states $a_1,a_2$ and $b_1,b_2$ at the same two values $U_1\le U_2$. Suppose that $p_B(b_1)\le p_A(a_2)$. Then

$$E_B(U_2)-E_B(U_1)\le (U_2-U_1)p_B(b_1)\le (U_2-U_1)p_A(a_2)\le E_A(U_2)-E_A(U_1),$$

so the energy of $B$ relative to $A$ does not rise. The condition sets the penalty of $B$ at the smaller $U$ against that of $A$ at the larger $U$. Comparing both compounds at the smaller $U$ alone is not enough, as the example below shows.

### The penalty of fractional occupations, and one orbital solved completely

The usual penalty is $p=\tfrac12\sum_i n_i(1-n_i)$, where the $n_i$ are the eigenvalues of the occupation matrix, counted per spin orbital. For $0\le n_i\le 1$ every term is nonnegative, so the sum vanishes only if every term does, that is, if each $n_i$ is 0 or 1.

For a single spin orbital with bare energy $K(n-\tfrac12)^2$, the corrected energy $f(n)=K(n-\tfrac12)^2+\tfrac U2 n(1-n)$ can be written in two ways:

$$f(n)=\frac U8+\frac{2K-U}{2}\Big(n-\frac12\Big)^2=\frac K4+\frac{U-2K}{2}\,n(1-n).$$

The first form shows that $n=\tfrac12$ is a minimizer for $U\le 2K$, with energy $U/8$. The second shows that $n=0$ is one for $U\ge 2K$, with energy $K/4$. The energy climbs with slope $1/8$ and then stays flat. At $U=2K$ it has a corner, so without the continuity assumption the derivative may fail to exist.

**With numbers.** Take $K=1$ eV, $U_1=1$ eV and $U_2=3$ eV. The ground states are $n=\tfrac12$ with $p=0.125$ and $E_1=0.125$ eV, and $n=0$ with $p=0$ and $E_2=0.25$ eV. The bracket reads $0\le 0.125\le 0.25$ eV. The bare energy has gone from 0 to 0.25 eV.

Now let this orbital be compound $A$, and let $B$ have a single state with bare energy 0 and penalty 0.1. At $U=0$ the penalty of $B$ is the smaller one, 0.1 against 0.125. Yet between $U=0$ and $U=4$ eV the energy of $B$ rises by 0.4 eV and that of $A$ by only 0.25 eV, because $A$ has lost its penalty on the way.

**The smallest case.** With a single state, as in $B$, nothing can relax. The two ends of the bracket coincide, and the energy is exactly linear in $U$.

### What the Lean statements say

The type `S` is the set of admissible states, with no structure assumed: its elements may be Kohn–Sham density matrices, alone or together with a geometry. The density alone is not enough in general, because it does not fix the occupation matrix. The functions `E0` and `p` are real-valued on `S`, and `energyU E0 p U x` is $E_0(x)+U\,p(x)$. `IsGroundState E0 p U x` says that no state has lower corrected energy than `x`. Ties are allowed, and the general theorems take ground states as given without claiming that they exist.

- `energy_bracket` is the two-sided bound, for any real `U1` and `U2` and any real-valued `p`.
- `penalty_antitone` and `bare_energy_monotone` say how the two parts of the energy move when `U1 < U2`; the second also assumes `0 ≤ U1`.
- `energy_monotone` adds `∀ x, 0 ≤ p x`, the statement that the penalty is never negative, and concludes that the energy does not fall.
- `energy_hasDerivAt` takes a function `x : ℝ → S` that picks a ground state for every value near `U`, with a penalty continuous at `U`, and gives the derivative `p (x U)`.
- `relative_energy_trend` compares two compounds with separate state types `S` and `T` and a common `U`. Energies and penalties must refer to comparable amounts of material, for instance one formula unit each.
- `occupationPenalty` takes a finite list of occupations, not a matrix; its theorem assumes that each lies between 0 and 1.
- `half_filled_witness` and `empty_witness` are the two regimes of the single orbital, whose occupation lives in `Set.Icc (0 : ℝ) 1`.

Two conventions differ from some textbooks. The factor $\tfrac12$ sits in `p`, and with this penalty `U` plays the role of the effective parameter often written $U-J$. "Half-filled" here means $n=\tfrac12$ in one spin orbital, not one electron on a site with two spin states.

The step from these theorems to your calculations is the identification of a converged self-consistent solution with a global minimizer. DFT+U often has several metastable solutions, and if a run at one value of $U$ is stuck in a higher one, the bracket may be violated. Such a violation, with the functional and numerical settings unchanged, is a reason to restart from other occupation matrices.

```lean
import Mathlib

open Topology

namespace HubbardEnergyTrends

noncomputable section

variable {S T : Type*}

/-- The Hubbard-corrected total energy `E0 + U p` of a state `x`. -/
def energyU (E0 p : S → ℝ) (U : ℝ) (x : S) : ℝ := E0 x + U * p x

/-- The state `x` minimizes the corrected energy at interaction strength `U`. -/
def IsGroundState (E0 p : S → ℝ) (U : ℝ) (x : S) : Prop :=
  ∀ y, energyU E0 p U x ≤ energyU E0 p U y

/-- The change of the ground-state energy between two values of `U` lies between the
change of `U` times the penalty of the new ground state and the change of `U` times the
penalty of the old one. -/
theorem energy_bracket {E0 p : S → ℝ} {U1 U2 : ℝ} {x1 x2 : S}
    (h1 : IsGroundState E0 p U1 x1) (h2 : IsGroundState E0 p U2 x2) :
    (U2 - U1) * p x2 ≤ energyU E0 p U2 x2 - energyU E0 p U1 x1 ∧
      energyU E0 p U2 x2 - energyU E0 p U1 x1 ≤ (U2 - U1) * p x1 := by
  -- each minimizer serves as a trial state for the other problem
  have a := h1 x2
  have b := h2 x1
  unfold energyU at *
  constructor <;> linarith

/-- Raising `U` never raises the occupation penalty of the ground state. -/
theorem penalty_antitone {E0 p : S → ℝ} {U1 U2 : ℝ} {x1 x2 : S} (hU : U1 < U2)
    (h1 : IsGroundState E0 p U1 x1) (h2 : IsGroundState E0 p U2 x2) :
    p x2 ≤ p x1 := by
  obtain ⟨lo, hi⟩ := energy_bracket h1 h2
  exact le_of_mul_le_mul_left (lo.trans hi) (sub_pos.2 hU)

/-- Raising `U` from a nonnegative value never lowers the bare energy `E0` of the
ground state. -/
theorem bare_energy_monotone {E0 p : S → ℝ} {U1 U2 : ℝ} {x1 x2 : S}
    (h0 : 0 ≤ U1) (hU : U1 < U2)
    (h1 : IsGroundState E0 p U1 x1) (h2 : IsGroundState E0 p U2 x2) :
    E0 x1 ≤ E0 x2 := by
  have a := h1 x2
  have b := mul_le_mul_of_nonneg_left (penalty_antitone hU h1 h2) h0
  unfold energyU at a
  linarith

/-- For a nonnegative penalty, the ground-state energy does not fall as `U` grows. -/
theorem energy_monotone {E0 p : S → ℝ} {U1 U2 : ℝ} {x1 x2 : S}
    (hp : ∀ x, 0 ≤ p x) (hU : U1 ≤ U2)
    (h1 : IsGroundState E0 p U1 x1) (h2 : IsGroundState E0 p U2 x2) :
    energyU E0 p U1 x1 ≤ energyU E0 p U2 x2 := by
  have a := (energy_bracket h1 h2).1
  have b := mul_nonneg (sub_nonneg.2 hU) (hp x2)
  linarith

/-- Let `x V` be a ground state for every `V` near `U`, with a penalty that is continuous
at `U`. Then the ground-state energy has derivative `p (x U)` with respect to the
interaction strength at `U`. -/
theorem energy_hasDerivAt {E0 p : S → ℝ} {x : ℝ → S} {U : ℝ}
    (hx : ∀ᶠ V in 𝓝 U, IsGroundState E0 p V (x V))
    (hp : ContinuousAt (fun V => p (x V)) U) :
    HasDerivAt (fun V => energyU E0 p V (x V)) (p (x U)) U := by
  rw [hasDerivAt_iff_isLittleO, Asymptotics.isLittleO_iff]
  intro c hc
  filter_upwards [hx, hp.preimage_mem_nhds (Metric.ball_mem_nhds _ hc)] with V hV hball
  have hd : dist (p (x V)) (p (x U)) < c := hball
  rw [Real.dist_eq] at hd
  obtain ⟨lo, hi⟩ := energy_bracket hx.self_of_nhds hV
  -- the bracket bounds the error of the linear approximation
  have key : |energyU E0 p V (x V) - energyU E0 p U (x U) - (V - U) * p (x U)|
      ≤ c * |V - U| := by
    calc |energyU E0 p V (x V) - energyU E0 p U (x U) - (V - U) * p (x U)|
        ≤ |(V - U) * (p (x V) - p (x U))| := by
          rw [abs_of_nonpos (by linarith)]
          have := neg_le_abs ((V - U) * (p (x V) - p (x U)))
          linarith
      _ = |p (x V) - p (x U)| * |V - U| := by rw [abs_mul, mul_comm]
      _ ≤ c * |V - U| := mul_le_mul_of_nonneg_right hd.le (abs_nonneg _)
  simpa only [Real.norm_eq_abs, smul_eq_mul] using key

/-- If the penalty of compound `B` at the smaller `U` is at most that of compound `A` at
the larger `U`, then the energy of `B` relative to `A` does not rise between the two. -/
theorem relative_energy_trend {EA pA : S → ℝ} {EB pB : T → ℝ} {U1 U2 : ℝ}
    {a1 a2 : S} {b1 b2 : T} (hU : U1 ≤ U2)
    (ha1 : IsGroundState EA pA U1 a1) (ha2 : IsGroundState EA pA U2 a2)
    (hb1 : IsGroundState EB pB U1 b1) (hb2 : IsGroundState EB pB U2 b2)
    (hp : pB b1 ≤ pA a2) :
    energyU EB pB U2 b2 - energyU EA pA U2 a2 ≤
      energyU EB pB U1 b1 - energyU EA pA U1 a1 := by
  have a := (energy_bracket ha1 ha2).1
  have b := (energy_bracket hb1 hb2).2
  have c := mul_le_mul_of_nonneg_left hp (sub_nonneg.2 hU)
  linarith

/-- The rotationally invariant Hubbard penalty `½ ∑ n (1 - n)`, written in terms of the
eigenvalues `n i` of the occupation matrix. -/
def occupationPenalty {ι : Type*} [Fintype ι] (n : ι → ℝ) : ℝ :=
  1 / 2 * ∑ i, n i * (1 - n i)

/-- For occupations between 0 and 1 the Hubbard penalty is nonnegative, and it vanishes
exactly when every orbital is empty or full. -/
theorem occupationPenalty_nonneg_and_eq_zero_iff {ι : Type*} [Fintype ι] (n : ι → ℝ)
    (hn : ∀ i, 0 ≤ n i ∧ n i ≤ 1) :
    0 ≤ occupationPenalty n ∧
      (occupationPenalty n = 0 ↔ ∀ i, n i = 0 ∨ n i = 1) := by
  have h : ∀ i ∈ Finset.univ, 0 ≤ n i * (1 - n i) := fun i _ =>
    mul_nonneg (hn i).1 (sub_nonneg.2 (hn i).2)
  refine ⟨mul_nonneg (by norm_num) (Finset.sum_nonneg h), ?_⟩
  unfold occupationPenalty
  constructor
  · intro h0 i
    have hs : ∑ i, n i * (1 - n i) = 0 := by linarith
    have hi := (Finset.sum_eq_zero_iff_of_nonneg h).1 hs i (Finset.mem_univ i)
    rcases mul_eq_zero.1 hi with h' | h'
    · exact Or.inl h'
    · exact Or.inr (by linarith)
  · intro h0
    have hs : ∑ i, n i * (1 - n i) = 0 := by
      refine Finset.sum_eq_zero fun i _ => ?_
      rcases h0 i with h' | h' <;> rw [h'] <;> norm_num
    rw [hs, mul_zero]

/-- Bare energy `K (n - 1/2)²` of one orbital with occupation `n` between 0 and 1. -/
def orbitalEnergy (K : ℝ) (n : Set.Icc (0 : ℝ) 1) : ℝ := K * ((n : ℝ) - 1 / 2) ^ 2

/-- Hubbard penalty of one orbital with occupation `n` between 0 and 1. -/
def orbitalPenalty (n : Set.Icc (0 : ℝ) 1) : ℝ :=
  occupationPenalty (fun _ : Fin 1 => (n : ℝ))

/-- For `U ≤ 2K` the half-filled orbital is a ground state, with energy `U/8`. -/
theorem half_filled_witness {K U : ℝ} (h : U ≤ 2 * K) :
    IsGroundState (orbitalEnergy K) orbitalPenalty U ⟨1 / 2, by norm_num⟩ ∧
      energyU (orbitalEnergy K) orbitalPenalty U ⟨1 / 2, by norm_num⟩ = U / 8 := by
  constructor
  · intro n
    have a := mul_nonneg (sub_nonneg.2 h) (sq_nonneg ((n : ℝ) - 1 / 2))
    simp only [energyU, orbitalEnergy, orbitalPenalty, occupationPenalty, Fin.sum_univ_one]
    nlinarith [a]
  · simp only [energyU, orbitalEnergy, orbitalPenalty, occupationPenalty, Fin.sum_univ_one]
    ring

/-- For `U ≥ 2K` the empty orbital is a ground state, with energy `K/4`. -/
theorem empty_witness {K U : ℝ} (h : 2 * K ≤ U) :
    IsGroundState (orbitalEnergy K) orbitalPenalty U ⟨0, by norm_num⟩ ∧
      energyU (orbitalEnergy K) orbitalPenalty U ⟨0, by norm_num⟩ = K / 4 := by
  constructor
  · intro n
    have a := mul_nonneg (sub_nonneg.2 h) (mul_nonneg n.2.1 (sub_nonneg.2 n.2.2))
    simp only [energyU, orbitalEnergy, orbitalPenalty, occupationPenalty, Fin.sum_univ_one]
    nlinarith [a]
  · simp only [energyU, orbitalEnergy, orbitalPenalty, occupationPenalty, Fin.sum_univ_one]
    ring

end

end HubbardEnergyTrends
```

```lean
#print axioms HubbardEnergyTrends.energy_bracket
-- 'HubbardEnergyTrends.energy_bracket' depends on axioms: [propext, Classical.choice, Quot.sound]
#print axioms HubbardEnergyTrends.bare_energy_monotone
-- 'HubbardEnergyTrends.bare_energy_monotone' depends on axioms: [propext, Classical.choice, Quot.sound]
#print axioms HubbardEnergyTrends.relative_energy_trend
-- 'HubbardEnergyTrends.relative_energy_trend' depends on axioms: [propext, Classical.choice, Quot.sound]
#print axioms HubbardEnergyTrends.occupationPenalty_nonneg_and_eq_zero_iff
-- 'HubbardEnergyTrends.occupationPenalty_nonneg_and_eq_zero_iff' depends on axioms: [propext, Classical.choice, Quot.sound]
```

### From the trial-state argument to the Lean proofs

In `energy_bracket`, `h1 x2` and `h2 x1` are the two trial-state inequalities. Once `energyU` is unfolded, each half of the bracket is a linear rearrangement of one of them, which `linarith` finds.

The next three theorems follow the derivation closely. `penalty_antitone` chains the two ends of the bracket and cancels the positive factor `U2 - U1`. `bare_energy_monotone` multiplies that result by `U1` and adds the minimality of `x1`. `energy_monotone` needs only the lower bound and the sign of its left side.

For `energy_hasDerivAt`, the derivative is restated as an error estimate: for each `c > 0`, the error of the linear approximation must be at most `c * |V - U|` for all `V` near `U`. The `filter_upwards` step restricts to those `V` that have a ground state `x V` and a penalty within `c` of `p (x U)`. The bracket shows that the error is nonpositive, so its absolute value is its negative, and the lower bound then limits it by $|V-U|\,|p(x(V))-p(x(U))|$. That is the `calc` chain in `key`. Since the bracket holds in either order, `V` below and above `U` need no separate treatment.

`relative_energy_trend` combines the lower bound for `A`, the upper bound for `B`, and the penalty comparison multiplied by `U2 - U1`.

In the theorem on `occupationPenalty`, `h` records that each term is nonnegative. `Finset.sum_eq_zero_iff_of_nonneg` turns a vanishing sum into vanishing terms, and `mul_eq_zero` splits each term into an empty or a full orbital. The converse substitutes 0 or 1 into every term.

In the two orbital theorems, the fact named `a` is the nonnegative remainder in the matching form of $f(n)$, up to the factor $\tfrac12$: $(2K-U)(n-\tfrac12)^2$ for half filling and $(U-2K)\,n(1-n)$ for the empty orbital. `nlinarith` does the algebra that connects it to the energy difference, and `ring` evaluates the minimum.
